import Mathlib

/-!
# Over-barrier electron capture by a multiply charged ion

A slow ion of charge Q > 0 takes an electron from a molecule of ionisation energy J > 0 by classical passage over the potential barrier, without tunnelling. Atomic units are used. The ion and the molecular core act as point charges Q and +1, a distance y > 0 apart. On the axis between them, at distance x from the molecule, the electron's potential energy is V(x) = −1/x − Q/(y − x). For a compact, spherical electron density, the level on the molecule is −J − Q/y. It meets the barrier top at the capture radius R_c = (2√Q + 1)/J. If the captured electron's density is likewise compact and spherical about the ion, energy conservation at R_c gives its binding energy on the isolated ion as J + (Q − 1)/R_c.
-/

open Real

namespace OverBarrierElectronCaptureByA

/-- The derivative of the axial potential energy V with respect to x vanishes at x = y/(1 + √Q). -/
theorem axial_potential_stationary_at_barrier_position (y Q : ℝ) (hy : 0 < y) (hQ : 0 < Q) (hne : y - y / (1 + √Q) ≠ 0) :
    deriv (fun x ↦ (-1) / x - Q / (y - x)) (y / (1 + √Q)) = 0 := by
  have hder : HasDerivAt (fun x ↦ (-1) / x - Q / (y - x)) _ (y / (1 + √Q)) :=
    ((hasDerivAt_const _ (-1)).fun_div (hasDerivAt_id' _) (by positivity)).fun_sub ((hasDerivAt_const _ Q).fun_div ((hasDerivAt_id' _).const_sub y) (by positivity))
  rw [hder.deriv]
  grind

/-- At x = y/(1 + √Q), the electron's potential energy equals −(1 + √Q)²/y. -/
theorem axial_potential_value_at_barrier_position (y Q : ℝ) (hy : 0 < y) (hQ : 0 < Q) (hne : y - y / (1 + √Q) ≠ 0) :
    (-1) / (y / (1 + √Q)) - Q / (y - y / (1 + √Q)) = (-(1 + √Q) ^ 2) / y := by
  grind

/-- The binding energy after capture, J + (Q − 1)/R_c with 1/R_c = J/(2√Q + 1), equals J(Q + 2√Q)/(2√Q + 1). -/
theorem binding_energy_after_capture_closed_form (Q J : ℝ) (hQ : 0 < Q) (hJ : 0 < J) :
    J + (Q - 1) * J / (2 * √Q + 1) = J * (Q + 2 * √Q) / (2 * √Q + 1) := by
  field_simp
  ring

end OverBarrierElectronCaptureByA
